import Mathlib

/-!
# Photoelectron asymmetry parameter: s and p subshells, and the error from using β about the beam axis

A filled subshell nl in a central field is photoionised in the nonrelativistic electric-dipole approximation, with spin and ion state unobserved. For linear polarisation the angular distribution is proportional to 1 + βP₂(cos θ), with θ measured from the electric field. The Cooper–Zare formula is assumed:

β = [l(l−1)Rm² + (l+1)(l+2)Rp² − 6l(l+1)·Rp·Rm·cos Dl] / ((2l+1)[l·Rm² + (l+1)Rp²]).

Rm and Rp are the radial dipole integrals to the continuum waves l−1 and l+1. Dl = δ₊ − δ₋ is the phase of the l+1 wave minus that of the l−1 wave, Coulomb phases included. bp is β for a p subshell, and bb is a general β.

For unpolarised or circular light the distribution is 1 − (β/2)P₂(cos Θ), with Θ measured from the beam. Wrongly using 1 + βP₂(cos Θ) gives, perpendicular to the beam, the relative error (wrong − correct)/correct = −3β/(4+β).
-/

open Real

namespace PhotoelectronAsymmetryParameterSAndP

/-- For l = 1 and positive radial integrals, the Cooper–Zare expression equals (2x² − 4x cos Dl)/(1 + 2x²), where x = Rp/Rm. -/
theorem cooper_zare_beta_for_p_subshell (Rm Rp Dl bp : ℝ) (hRm : 0 < Rm) (hRp : 0 < Rp)
    (ebp : bp = (2 * (Rp / Rm) ^ 2 - 4 * (Rp / Rm) * cos Dl) / (1 + 2 * (Rp / Rm) ^ 2)) :
    (1 * (1 - 1) * Rm ^ 2 + (1 + 1) * (1 + 2) * Rp ^ 2 - 6 * 1 * (1 + 1) * Rp * Rm * cos Dl) / ((2 * 1 + 1) * (1 * Rm ^ 2 + (1 + 1) * Rp ^ 2)) = bp := by
  subst ebp
  field_simp
  ring

/-- For l = 0 and positive radial integrals, the Cooper–Zare expression equals 2, whatever the phase difference Dl. -/
theorem cooper_zare_beta_for_s_subshell_eq_two (Rm Rp Dl : ℝ) (hRm : 0 < Rm) (hRp : 0 < Rp)
    (hne : (2 * 0 + 1) * (0 * Rm ^ 2 + (0 + 1) * Rp ^ 2) ≠ 0) :
    (0 * (0 - 1) * Rm ^ 2 + (0 + 1) * (0 + 2) * Rp ^ 2 - 6 * 0 * (0 + 1) * Rp * Rm * cos Dl) / ((2 * 0 + 1) * (0 * Rm ^ 2 + (0 + 1) * Rp ^ 2)) = 2 := by
  field_simp
  ring

/-- For β ≠ −4, the derivative with respect to β of −3β/(4+β), the relative error perpendicular to the beam, is −12/(4+β)². -/
theorem deriv_of_perpendicular_relative_error (bb : ℝ) (hne : 4 + bb ≠ 0) (hne1 : (4 + bb) ^ 2 ≠ 0) :
    deriv (fun bb ↦ (-3) * bb / (4 + bb)) bb = (-12) / (4 + bb) ^ 2 := by
  have hder : HasDerivAt (fun bb ↦ (-3) * bb / (4 + bb)) _ bb :=
    ((hasDerivAt_id' _).const_mul (-3)).fun_div ((hasDerivAt_id' _).const_add 4) hne
  rw [hder.deriv]
  ring

end PhotoelectronAsymmetryParameterSAndP
